import Mathlib

/-!
# A wafer resting on a ring: heights of center and edge

A wafer of radius R is a uniform, isotropic, linear Kirchhoff plate with free edge, Poisson ratio nu and rigidity D. Under its weight q per area, it rests on a rigid, frictionless concentric ring of radius b. Put s = r²/R², with r the radial distance, and x = b²/R². The downward deflection is ℓf(s), with ℓ = qR⁴/D and f(x) = 0.

The two-shape model is f = Am·s + Cm·(s ln s − s) + const; aopt and copt are the energy-minimizing Am and Cm. Dmod is its edge's depth below the center in units of ℓ, and Numer is Dmod's numerator over 16(1+nu).

The full solution is f(s)−f(0) = kk·s + s²/64 − Θ(s−x)[(s+x)ln(s/x) − 2(s−x)]/16, with Θ the unit step and kk = df/ds at the center. Zfull is its center's depth below the ring in units of ℓ.
-/

open Real

namespace AWaferRestingOnARing

/-- At the edge s = 1, the derivative of the two-shape deflection Am·s + Cm·(s ln s − s) with respect to s equals Am. -/
theorem two_shape_slope_at_edge (Am Cm : ℝ) :
    deriv (fun s ↦ Am * s + Cm * (s * log s - s)) 1 = Am := by
  have hder : HasDerivAt (fun s ↦ Am * s + Cm * (s * log s - s)) _ 1 :=
    ((hasDerivAt_id' _).const_mul Am).fun_add ((((hasDerivAt_id' _).fun_mul ((hasDerivAt_id' _).log (by positivity))).fun_sub (hasDerivAt_id' _)).const_mul Cm)
  rw [hder.deriv]
  norm_num

/-- For x > 0 and nu > 0, with aopt = (1/2 − x)/(8(1 + nu)) and copt = (x − x ln x − 3/4)/16, the edge's depth below the center, Dmod = aopt − copt, equals Numer/(16(1 + nu)). Here Numer = (3 + nu)(1 − x) + (1 + nu)·x ln x − (5 + nu)/4. -/
theorem edge_depth_below_center_closed_form (x nu aopt copt Dmod Numer : ℝ) (hx : 0 < x) (hnu : 0 < nu)
    (eaopt : aopt = (1 / 2 - x) / (8 * (1 + nu)))
    (ecopt : copt = (x - x * log x - 3 / 4) / 16) (eDmod : Dmod = aopt - copt)
    (eNumer : Numer = (3 + nu) * (1 - x) + (1 + nu) * x * log x - (5 + nu) / 4) :
    Dmod = Numer / (16 * (1 + nu)) := by
  subst eNumer eDmod ecopt eaopt
  field_simp
  ring

/-- For nu > 0 and the ring at the wafer's edge, x = 1, the numerator of the edge's depth below the center equals −(5 + nu)/4. -/
theorem edge_depth_numerator_for_ring_at_edge (nu : ℝ) (hnu : 0 < nu) :
    (3 + nu) * (1 - 1) + (1 + nu) * 1 * log 1 - (5 + nu) / 4 = (-(5 + nu)) / 4 := by
  simp
  ring

/-- For x > 0 and nu > 0, the numerator of the edge's depth below the center has derivative −2 + (1 + nu) ln x with respect to x. -/
theorem edge_depth_numerator_derivative (x nu : ℝ) (hx : 0 < x) (hnu : 0 < nu) :
    deriv (fun x ↦ (3 + nu) * (1 - x) + (1 + nu) * x * log x - (5 + nu) / 4) x = (-2) + (1 + nu) * log x := by
  have hder : HasDerivAt (fun x ↦ (3 + nu) * (1 - x) + (1 + nu) * x * log x - (5 + nu) / 4) _ x :=
    ((((hasDerivAt_id' _).const_sub 1).const_mul (3 + nu)).fun_add (((hasDerivAt_id' _).const_mul (1 + nu)).fun_mul ((hasDerivAt_id' _).log (by positivity)))).sub_const ((5 + nu) / 4)
  rw [hder.deriv]
  field_simp
  ring

/-- For x > 0 and nu > 0, with kk = aopt + (x − ln x − 3/2)/16, the center's depth below the ring, Zfull = −kk·x − x²/64, equals minus the full solution's expression for f(s) − f(0) at the ring s = x, logarithmic term included. -/
theorem center_depth_from_full_solution_at_ring (x nu aopt kk Zfull : ℝ) (hx : 0 < x) (hnu : 0 < nu)
    (eaopt : aopt = (1 / 2 - x) / (8 * (1 + nu)))
    (ekk : kk = aopt + (x - log x - 3 / 2) / 16) (eZfull : Zfull = (-kk) * x - x ^ 2 / 64) :
    Zfull = -(((1 / 2 - x) / (8 * (1 + nu)) + (x - log x - 3 / 2) / 16) * x + x ^ 2 / 64 - ((x + x) * log (x / x) - 2 * (x - x)) / 16) := by
  subst eZfull ekk eaopt
  simp
  ring

end AWaferRestingOnARing
